import Mathlib

/-!
# Ion motion and acceptance in an RF-only quadrupole

An ion of mass ms and positive charge es moves without collisions, space charge or fringe fields in an RF-only quadrupole with hyperbolic rods at distance rs from the axis. Vs is the zero-to-peak voltage from one rod pair to ground, Oms the angular drive frequency, and tau = Oms·t the RF phase at time t. At the transverse position (X, Y) the potential is Vs·cos(tau)·(X² − Y²)/rs². The Mathieu parameter is qsym = 4·es·Vs/(ms·rs²·Oms²). All variables are taken positive.

Two small-qsym results are taken as given, not proved here. The secular angular frequency is ω ≈ qsym·Oms/(2√2). The acceptance, the area of never-lost ions in the plane of position X and velocity dX/dt for motion at Y = 0, is approximately π·rs²·ω/(1 + qsym/2)², where the denominator accounts for micromotion.
-/

open Real

namespace IonMotionAndAcceptanceInAn

/-- The electric force on the ion along X, multiplied by 4/(ms·Oms²), equals −2·qsym·cos(tau)·X. This is the acceleration in the scaled time tau/2, the right-hand side of the Mathieu equation. -/
theorem scaled_acceleration_eq_mathieu_term (tau ms Oms Vs rs es X Y qsym : ℝ) (htau : 0 < tau) (hms : 0 < ms) (hOms : 0 < Oms)
    (hVs : 0 < Vs) (hrs : 0 < rs) (hes : 0 < es) (hX : 0 < X) (hY : 0 < Y)
    (eqsym : qsym = 4 * es * Vs / (ms * rs ^ 2 * Oms ^ 2)) :
    (-es) * deriv (fun X ↦ Vs * cos tau * (X ^ 2 - Y ^ 2) / rs ^ 2) X * 4 / (ms * Oms ^ 2) = (-2) * qsym * cos tau * X := by
  subst eqsym
  have hder : HasDerivAt (fun X ↦ Vs * cos tau * (X ^ 2 - Y ^ 2) / rs ^ 2) _ X :=
    ((((hasDerivAt_id' _).fun_pow 2).sub_const (Y ^ 2)).const_mul (Vs * cos tau)).div_const (rs ^ 2)
  rw [hder.deriv]
  ring

/-- With the leading-order secular frequency ω = qsym·Oms/(2√2), the harmonic potential energy ms·ω²·rs²/2 at distance rs from the axis, the pseudopotential depth, equals es·qsym·Vs/4. -/
theorem secular_potential_energy_at_rod_distance (ms Oms Vs rs es qsym : ℝ) (hms : 0 < ms) (hOms : 0 < Oms) (hVs : 0 < Vs) (hrs : 0 < rs)
    (hes : 0 < es) (eqsym : qsym = 4 * es * Vs / (ms * rs ^ 2 * Oms ^ 2)) :
    ms / 2 * (qsym * Oms / (2 * √2)) ^ 2 * rs ^ 2 = es * qsym * Vs / 4 := by
  subst eqsym
  field_simp
  rw [Real.sq_sqrt (by positivity)]
  ring

/-- The leading-order acceptance π·rs²·qsym·Oms/(2√2), without the micromotion factor 1/(1 + qsym/2)², equals √2·π·es·Vs/(ms·Oms), which does not contain rs. -/
theorem leading_order_acceptance_independent_of_rod_distance (ms Oms Vs rs es qsym : ℝ) (hms : 0 < ms) (hOms : 0 < Oms) (hVs : 0 < Vs) (hrs : 0 < rs)
    (hes : 0 < es) (eqsym : qsym = 4 * es * Vs / (ms * rs ^ 2 * Oms ^ 2)) :
    π * rs ^ 2 * qsym * Oms / (2 * √2) = √2 * π * es * Vs / (ms * Oms) := by
  subst eqsym
  field_simp
  rw [Real.sq_sqrt (by positivity)]
  ring

end IonMotionAndAcceptanceInAn
